import Mathlib

/-!
# Two calculus steps for the dispersion energy of polarizable fragments

Neutral, spherical, non-overlapping fragments interact by dipole–dipole coupling and respond linearly; atomic units are used. With α the matrix of polarizabilities at imaginary frequency iu and T the dipole coupling matrix, the interaction is switched on by a coupling strength λ, written lam. The energy obeys dE/dλ = (1/2π) ∫₀^∞ Tr[(1 + λαT)⁻¹αT] du. In the first theorem, z stands for a positive eigenvalue of αT.

Two distant fragments at separation R attract with energy −C₆/R⁶. Each volume element of electron density n is modelled as an oscillator of polarizability n d³r/(w² + u²). In the second theorem, w1 and w2 are the local frequencies w, uniform within fragments 1 and 2. Then C₆ is the product of the two electron numbers, held fixed, and 3/(2·w1·w2·(w1 + w2)). In both theorems, log is the natural logarithm.
-/

open Real

namespace TwoCalculusStepsForTheDispersion

/-- For a positive eigenvalue z and a positive coupling strength lam, the derivative of ln(1 + lam·z) with respect to lam is z/(1 + lam·z). -/
theorem deriv_log_one_add_coupling_mul_eigenvalue (z lam : ℝ) (hz : 0 < z) (hlam : 0 < lam) :
    deriv (fun lam ↦ log (1 + lam * z)) lam = z / (1 + lam * z) := by
  have hder : HasDerivAt (fun lam ↦ log (1 + lam * z)) _ lam :=
    (((hasDerivAt_id' _).mul_const z).const_add 1).log (by positivity)
  rw [hder.deriv]
  ring

/-- For positive local frequencies w1 and w2, the frequency factor 3/(2·w1·w2·(w1 + w2)) of C₆ has a logarithmic derivative with respect to ln w1, at fixed w2, equal to −1 − w1/(w1 + w2). -/
theorem log_deriv_c6_factor_wrt_local_frequency (w1 w2 : ℝ) (hw1 : 0 < w1) (hw2 : 0 < w2) :
    w1 * deriv (fun w1 ↦ log (3 / (2 * w1 * w2 * (w1 + w2)))) w1 = (-1) - w1 / (w1 + w2) := by
  have hder : HasDerivAt (fun w1 ↦ log (3 / (2 * w1 * w2 * (w1 + w2)))) _ w1 :=
    ((hasDerivAt_const _ 3).fun_div ((((hasDerivAt_id' _).const_mul 2).mul_const w2).fun_mul ((hasDerivAt_id' _).add_const w2)) (by positivity)).log (by positivity)
  rw [hder.deriv]
  field_simp
  ring

end TwoCalculusStepsForTheDispersion
